import Mathlib

/-!
# Bulk viscosity of a gas of rotors with a heat leak: pressure plateau and Green–Kubo integrals

A classical ideal gas of linear rotors (units Nk_B = 1) has temperature Tv, volume Vv, pressure Pg = Tv/Vv, heat capacity C_V = 5/2, entropy (5/2) log Tv + log Vv plus a constant, and translational heat-capacity share ct = 3/5. Under linear rate equations, translational and rotational temperatures equalize with time constant τ, while a bath relaxes only translational energy at rate γ; ep = γτ. Pressure correlations decay with fast and slow rates rf and rs, in units of 1/τ.

Ψ is V/(k_BT) times the canonical autocorrelation of the pressure fluctuation δP; Ψ′ is the same for the subtracted pressure δP − (∂P/∂E)_V δE, with E the energy. The fast and slow amplitudes are aF, aS for Ψ(t)/Ψ(0) and bF, bS for Ψ′(t)/Ψ′(0). The rate and amplitude formulas are premises. The isolated gas has bulk viscosity η_B = Ψ′(0)τ.
-/

open Real

namespace BulkViscosityOfAGasOf

/-- For this gas, with entropy S, the expression V (∂P/∂T)_V (∂S/∂V)_T / (∂S/∂T)_V for the adiabatic minus the isothermal bulk modulus equals TV (∂P/∂T)_V² / C_V, the plateau of Ψ in the isolated gas. -/
theorem adiabatic_minus_isothermal_modulus_eq_plateau (Tv Vv : ℝ) (hTv : 0 < Tv) (hVv : 0 < Vv)
    (hne : deriv (fun Tv ↦ 5 / 2 * log Tv + log Vv) Tv ≠ 0) :
    Vv * deriv (fun Tv ↦ Tv / Vv) Tv * deriv (fun Vv ↦ 5 / 2 * log Tv + log Vv) Vv / deriv (fun Tv ↦ 5 / 2 * log Tv + log Vv) Tv = Tv * Vv * (deriv (fun Tv ↦ Tv / Vv) Tv) ^ 2 / (5 / 2) := by
  have hder1 : HasDerivAt (fun Tv ↦ Tv / Vv) _ Tv :=
    (hasDerivAt_id' _).div_const Vv
  have hder2 : HasDerivAt (fun Vv ↦ 5 / 2 * log Tv + log Vv) _ Vv :=
    ((hasDerivAt_id' _).log (by positivity)).const_add (5 / 2 * log Tv)
  have hder3 : HasDerivAt (fun Tv ↦ 5 / 2 * log Tv + log Vv) _ Tv :=
    (((hasDerivAt_id' _).log (by positivity)).const_mul (5 / 2)).add_const (log Vv)
  rw [hder1.deriv, hder2.deriv, hder3.deriv]
  field_simp

/-- For this gas the plateau TV (∂P/∂T)_V² / C_V equals the translational share ct = 3/5 times two thirds of the pressure, that is, 2/5 of the pressure. -/
theorem plateau_eq_translational_share_of_two_thirds_pressure (Tv Vv Pg ct : ℝ) (hTv : 0 < Tv) (hVv : 0 < Vv) (ePg : Pg = Tv / Vv) (ect : ct = 3 / 5) :
    Tv * Vv * (deriv (fun Tv ↦ Tv / Vv) Tv) ^ 2 / (5 / 2) = ct * 2 / 3 * Pg := by
  subst ect ePg
  have hder : HasDerivAt (fun Tv ↦ Tv / Vv) _ Tv :=
    (hasDerivAt_id' _).div_const Vv
  rw [hder.deriv]
  field_simp

/-- With a heat leak ep > 0, the slow and fast amplitudes of the unsubtracted pressure correlation, each divided by its rate, sum to 1/ep. This sum is the integral of Ψ over all positive times in units of Ψ(0)τ. -/
theorem unsubtracted_amplitudes_over_rates_sum_to_inverse_leak (ep ct rf rs aF aS : ℝ) (hep : 0 < ep) (hne : rf ≠ 0) (hne1 : rf - rs ≠ 0)
    (hne2 : rs ≠ 0) (ect : ct = 3 / 5)
    (erf : rf = (1 + ep + √((1 + ep) ^ 2 - 4 * ct * ep)) / 2) (ers : rs = ct * ep / rf)
    (eaF : aF = (rf - ct) / (rf - rs)) (eaS : aS = (ct - rs) / (rf - rs)) :
    aS / rs + aF / rf = 1 / ep := by
  subst eaS eaF ers erf ect
  grind

/-- With a heat leak ep > 0 acting on translation alone, the slow and fast amplitudes of the subtracted pressure correlation, each divided by its rate, sum to 1. This sum is the integral of Ψ′ over all positive times in units of the isolated gas's bulk viscosity η_B. -/
theorem subtracted_amplitudes_over_rates_sum_to_one (ep ct rf rs bF bS : ℝ) (hep : 0 < ep) (hne : rf ≠ 0) (hne1 : rf - rs ≠ 0)
    (hne2 : rs ≠ 0) (ect : ct = 3 / 5)
    (erf : rf = (1 + ep + √((1 + ep) ^ 2 - 4 * ct * ep)) / 2) (ers : rs = ct * ep / rf)
    (ebF : bF = (rf - ct * ep) / (rf - rs)) (ebS : bS = (ct * ep - rs) / (rf - rs)) :
    bS / rs + bF / rf = 1 := by
  subst ebS ebF ers erf ect
  grind

end BulkViscosityOfAGasOf
